# Orthogonal projection onto a product basis keeps every neutral density neutral exactly when the constant function lies in the span or is orthogonal to it

## A neutral density that comes back charged

I project a density with zero total charge onto my mixed product basis, and the projected density has a small net charge. The Coulomb energy shows this at long wavelength: the term with $1/q^2$ should approach a finite dipole value as $q\to 0$, but it blows up. My basis represents the density well by any ordinary measure, so I had expected a small error in the density to stay a small error in this term. Is there a condition on the basis that rules this out for every neutral density at once? And does it help if the constant function is "almost" in the span?

## All or nothing for the constant function

There is such a condition, and "almost" does not meet it. Let $W$ be the span of the product basis, $P$ the orthogonal projector onto $W$, and $c$ the constant function with value 1. The charge of a density $\rho$ is $\langle c,\rho\rangle$. Projection keeps every neutral density neutral if and only if $c\in W$ or $c\perp W$. In the second case every projected density has zero charge, including those that were charged before, so the useful case is $c\in W$. It can be reached by adding the constant function to the basis.

### A density that exposes the defect

Since $c-Pc$ is orthogonal to $W$ and $Pc$ lies in $W$, we have $\langle c-Pc,Pc\rangle=0$, hence
$$\langle c,Pc\rangle=\|Pc\|^2 .$$
Expanding the square then gives
$$\|c-Pc\|^2=\|c\|^2-2\,\mathrm{Re}\langle c,Pc\rangle+\|Pc\|^2=\|c\|^2-\|Pc\|^2 .$$

Now take the probe density
$$s=\|c\|^2\,Pc-\|Pc\|^2\,c .$$
It is neutral, because $\langle c,s\rangle=\|c\|^2\|Pc\|^2-\|Pc\|^2\|c\|^2=0$. With $P^2=P$ its projection is $Ps=(\|c\|^2-\|Pc\|^2)\,Pc$, which has the charge
$$\langle c,Ps\rangle=\|Pc\|^2\,\|c-Pc\|^2 .$$

If $P$ preserves neutrality, this product vanishes. Either $Pc=0$, which means $c\perp W$, or $c=Pc$, which means $c\in W$.

Conversely, let $p$ be neutral. If $c\in W$, then $\langle c,Pp\rangle=\langle Pc,p\rangle=\langle c,p\rangle=0$. If $c\perp W$, then $\langle c,Pp\rangle=0$ because $Pp\in W$.

### How large the spurious charge can be

For neutral $p$, the symmetry of $P$ gives
$$\|c\|^2\langle c,Pp\rangle=\langle \|c\|^2Pc,p\rangle=\langle s,p\rangle+\|Pc\|^2\langle c,p\rangle=\langle s,p\rangle .$$
Setting $p=s$ yields $\|s\|=\|c\|\,\|Pc\|\,\|c-Pc\|$. The Cauchy–Schwarz inequality, divided by $\|c\|$ when $c\neq0$, then gives
$$\|c\|\,|\langle c,Pp\rangle|\le\|Pc\|\,\|c-Pc\|\,\|p\| ,$$
and for $c=0$ both sides are zero. The probe attains equality. For $c\ne0$, a neutral density of unit norm therefore acquires at most the charge $\|Pc\|\,\|c-Pc\|/\|c\|$. If $c$ lies nearly, but not exactly, in $W$, this number is small, but not zero.

### Why a small charge is not a small error at long wavelength

Let $e(q)$ be the plane wave of wave number $q$ along a fixed direction, with $e(0)=c$ and derivative $d$ at $q=0$. The Coulomb term is $4\pi|\langle e(q),\rho\rangle|^2/q^2$. If $\rho$ is neutral, then
$$\frac{\langle e(q),\rho\rangle}{q}=\Big\langle\frac{e(q)-e(0)}{q},\rho\Big\rangle\to\langle d,\rho\rangle ,$$
and the term tends to $4\pi|\langle d,\rho\rangle|^2$. If $\rho$ is charged, the numerator tends to a positive number while $1/q^2$ grows without bound. Any nonzero spurious charge, however small, thus turns a finite limit into a divergence.

### Two grid points, one basis function

Take $\mathbb C^2$ with $c=(1,1)$ and $W$ spanned by $(1,0)$. Then $Pc=(1,0)$, $\|c\|^2=2$ and $\|Pc\|^2=\|c-Pc\|^2=1$. The probe is $s=2(1,0)-(1,1)=(1,-1)$, which is neutral, and $Ps=(1,0)$ has charge $1$. Normalised, $s/\sqrt2$ acquires the charge $1/\sqrt2$, which is the maximum allowed by the bound.

Put the points at positions $0$ and $1$, so that $e(q)=(1,e^{iq})$. Before projection the Coulomb term of $s$ is $4\pi(2-2\cos q)/q^2$, which tends to $4\pi$. After projection it is $4\pi/q^2$.

### What the Lean statements say

The space `E` is any complex inner-product space, so the finite-dimensional case is included. The span is a `Submodule ℂ E`, and `W.HasOrthogonalProjection` says that an orthogonal projector onto it exists, which holds for every finite-dimensional `W`. The projector $P$ is `W.starProjection`, and `Wᗮ` is the orthogonal complement. The definition `charge c ρ` is the inner product, conjugate-linear in its first argument. With $c=1$ and the usual integral as inner product, it is the integral of the density.

`neutrality_preserved_iff` is the equivalence, for any vector `c`, zero included. `spurious_charge_le` and `spurious_charge_probe` give the bound and its attainment by `probe W c`, the vector $s$ above.

In `coulombTerm` the plane waves are a curve `e : ℝ → E`, and `e 0` plays the part of the constant function. The hypothesis `HasDerivAt e d 0` stands for the smooth long-wavelength expansion $e^{iqx}\approx1+iqx$ on a bounded cell; no other property of plane waves is used. The filter `𝓝[≠] 0` means that $q$ approaches zero from both sides without reaching it. `false_divergence` then says: if `e 0` is neither in `W` nor orthogonal to it, some neutral density has a finite Coulomb limit while the term of its projection tends to infinity. It speaks of some neutral density, not of all.

The model has limits. The projector is orthogonal in the inner product that defines the charge, so a fit in the Coulomb metric is a different map. `W` stays fixed as $q$ varies, whereas a Bloch-adapted product basis changes with $q$. The Coulomb term is the bare one, along one direction and without a volume prefactor. What diverges is this term as $q\to0$; its integral over a three-dimensional neighbourhood of $q=0$ stays finite, because $1/q^2$ is integrable there. Within these restrictions, the result bears on all-electron calculations that expand densities or orbital products in a mixed product basis: it tells which spans never give a neutral density this false divergence. It does not say that the finite limit is reproduced accurately.

```lean
import Mathlib

open Filter Topology

namespace MixedProductBasisNeutrality

noncomputable section

variable {E : Type*} [NormedAddCommGroup E] [InnerProductSpace ℂ E]

/-- The charge of a density `ρ`: its overlap with the constant function `c`. -/
def charge (c ρ : E) : ℂ := inner ℂ c ρ

/-- The probe density `‖c‖² P c - ‖P c‖² c`, where `P` is the orthogonal projector onto the
product basis span `W`. -/
def probe (W : Submodule ℂ E) [W.HasOrthogonalProjection] (c : E) : E :=
  ((‖c‖ ^ 2 : ℝ) : ℂ) • W.starProjection c - ((‖W.starProjection c‖ ^ 2 : ℝ) : ℂ) • c

/-- The Coulomb term `4π |⟨e(q), ρ⟩|² / q²` of a density `ρ` at wave number `q ≠ 0`, where
`e q` is the plane wave of wave number `q` along a fixed direction. -/
def coulombTerm (e : ℝ → E) (ρ : E) (q : ℝ) : ℝ :=
  4 * Real.pi * ‖charge (e q) ρ‖ ^ 2 / q ^ 2

/-- The overlap of a vector with itself is its squared norm. -/
lemma charge_self (x : E) : charge x x = ((‖x‖ ^ 2 : ℝ) : ℂ) := by
  rw [Complex.ofReal_pow]
  exact inner_self_eq_norm_sq_to_K x

section Projection

variable (W : Submodule ℂ E) [W.HasOrthogonalProjection]

/-- The charge of the projected constant function is its squared norm. -/
lemma charge_projected_constant (c : E) :
    charge c (W.starProjection c) = ((‖W.starProjection c‖ ^ 2 : ℝ) : ℂ) := by
  have h : inner ℂ (c - W.starProjection c) (W.starProjection c) = 0 :=
    Submodule.inner_left_of_mem_orthogonal (W.starProjection_apply_mem c)
      (W.sub_starProjection_mem_orthogonal c)
  rw [inner_sub_left, sub_eq_zero] at h
  exact h.trans (charge_self _)

/-- The part of the constant function missed by the basis has squared norm
`‖c‖² - ‖P c‖²`. -/
lemma norm_sq_missed (c : E) :
    ‖c - W.starProjection c‖ ^ 2 = ‖c‖ ^ 2 - ‖W.starProjection c‖ ^ 2 := by
  have h : RCLike.re (inner ℂ c (W.starProjection c)) = ‖W.starProjection c‖ ^ 2 := by
    have h' := charge_projected_constant W c
    unfold charge at h'
    rw [h']
    exact Complex.ofReal_re _
  rw [norm_sub_sq (𝕜 := ℂ), h]
  ring

/-- The probe density is neutral. -/
theorem charge_probe (c : E) : charge c (probe W c) = 0 := by
  have h1 := charge_projected_constant W c
  have h2 := charge_self c
  unfold charge at *
  rw [probe, inner_sub_right, inner_smul_right, inner_smul_right, h1, h2]
  ring

/-- After projection the probe density carries the charge `‖P c‖² ‖c - P c‖²`. -/
theorem charge_projected_probe (c : E) :
    charge c (W.starProjection (probe W c)) =
      ((‖W.starProjection c‖ ^ 2 * ‖c - W.starProjection c‖ ^ 2 : ℝ) : ℂ) := by
  have h1 := charge_projected_constant W c
  have hP : W.starProjection (W.starProjection c) = W.starProjection c :=
    Submodule.starProjection_eq_self_iff.2 (W.starProjection_apply_mem c)
  unfold charge at *
  rw [probe, map_sub, map_smul, map_smul, hP, inner_sub_right, inner_smul_right,
    inner_smul_right, h1, norm_sq_missed]
  push_cast
  ring

/-- Projection onto the product basis span `W` keeps every neutral density neutral if and only
if the constant function `c` lies in `W` or is orthogonal to `W`. -/
theorem neutrality_preserved_iff (c : E) :
    (∀ p : E, charge c p = 0 → charge c (W.starProjection p) = 0) ↔ c ∈ W ∨ c ∈ Wᗮ := by
  constructor
  · intro h
    -- test the hypothesis on the probe density
    have h0 := h _ (charge_probe W c)
    rw [charge_projected_probe, Complex.ofReal_eq_zero, mul_eq_zero] at h0
    rcases h0 with h0 | h0
    · right
      have hz : W.starProjection c = 0 := norm_eq_zero.1 (pow_eq_zero_iff two_ne_zero |>.1 h0)
      have hm := W.sub_starProjection_mem_orthogonal c
      rwa [hz, sub_zero] at hm
    · left
      have hz : c - W.starProjection c = 0 :=
        norm_eq_zero.1 (pow_eq_zero_iff two_ne_zero |>.1 h0)
      rw [sub_eq_zero.1 hz]
      exact W.starProjection_apply_mem c
  · rintro (hc | hc) p hp
    · -- the projector is symmetric and fixes `c`
      unfold charge at *
      rw [← Submodule.inner_starProjection_left_eq_right,
        Submodule.starProjection_eq_self_iff.2 hc, hp]
    · exact Submodule.inner_left_of_mem_orthogonal (W.starProjection_apply_mem p) hc

/-- For a neutral density `p`, the spurious charge times `‖c‖²` is the overlap of `p` with the
probe density. -/
theorem spurious_charge_eq (c p : E) (hp : charge c p = 0) :
    ((‖c‖ ^ 2 : ℝ) : ℂ) * charge c (W.starProjection p) = charge (probe W c) p := by
  unfold charge at *
  rw [probe, inner_sub_left, inner_smul_left, inner_smul_left, hp,
    Complex.conj_ofReal, mul_zero, sub_zero, Submodule.inner_starProjection_left_eq_right]

/-- The norm of the probe density is `‖c‖ ‖P c‖ ‖c - P c‖`. -/
lemma norm_probe (c : E) :
    ‖probe W c‖ = ‖c‖ * (‖W.starProjection c‖ * ‖c - W.starProjection c‖) := by
  have h := spurious_charge_eq W c _ (charge_probe W c)
  rw [charge_projected_probe, charge_self, ← Complex.ofReal_mul] at h
  have h' := Complex.ofReal_injective h
  refine (sq_eq_sq₀ (norm_nonneg _) (by positivity)).1 ?_
  rw [← h']
  ring

/-- The spurious charge of a projected neutral density `p` obeys
`‖c‖ |⟨c, P p⟩| ≤ ‖P c‖ ‖c - P c‖ ‖p‖`. -/
theorem spurious_charge_le (c p : E) (hp : charge c p = 0) :
    ‖c‖ * ‖charge c (W.starProjection p)‖ ≤
      ‖W.starProjection c‖ * ‖c - W.starProjection c‖ * ‖p‖ := by
  rcases eq_or_ne c 0 with rfl | hc
  · simp
  · have h : ‖charge (probe W c) p‖ ≤ ‖probe W c‖ * ‖p‖ := norm_inner_le_norm _ _
    rw [← spurious_charge_eq W c p hp, norm_mul, Complex.norm_real, Real.norm_eq_abs,
      abs_of_nonneg (sq_nonneg ‖c‖), norm_probe] at h
    refine le_of_mul_le_mul_left ?_ (norm_pos_iff.2 hc)
    linarith

/-- The probe density attains equality in the bound on the spurious charge. -/
theorem spurious_charge_probe (c : E) :
    ‖c‖ * ‖charge c (W.starProjection (probe W c))‖ =
      ‖W.starProjection c‖ * ‖c - W.starProjection c‖ * ‖probe W c‖ := by
  rw [charge_projected_probe, Complex.norm_real, Real.norm_eq_abs,
    abs_of_nonneg (by positivity), norm_probe]
  ring

end Projection

/-- If the plane waves are differentiable at `q = 0` with derivative `d`, the Coulomb term of a
neutral density tends to the finite value `4π |⟨d, ρ⟩|²` as `q → 0`. -/
theorem coulombTerm_neutral {e : ℝ → E} {d : E} (he : HasDerivAt e d 0) (ρ : E)
    (hρ : charge (e 0) ρ = 0) :
    Tendsto (coulombTerm e ρ) (𝓝[≠] 0) (𝓝 (4 * Real.pi * ‖charge d ρ‖ ^ 2)) := by
  have h := he.inner ℂ (hasDerivAt_const (0 : ℝ) ρ)
  simp only [inner_zero_right, zero_add] at h
  have hs := ((hasDerivAt_iff_tendsto_slope.1 h).norm.pow 2).const_mul (4 * Real.pi)
  refine hs.congr fun q => ?_
  unfold charge at hρ
  simp only [coulombTerm, charge, slope_def_module, hρ, sub_zero, norm_smul, norm_inv,
    mul_pow, Real.norm_eq_abs, inv_pow, sq_abs]
  ring

/-- If the plane waves are continuous at `q = 0`, the Coulomb term of a density with nonzero
charge diverges as `q → 0`. -/
theorem coulombTerm_charged {e : ℝ → E} (he : ContinuousAt e 0) (ρ : E)
    (hρ : charge (e 0) ρ ≠ 0) :
    Tendsto (coulombTerm e ρ) (𝓝[≠] 0) atTop := by
  have hn : Tendsto (fun q => 4 * Real.pi * ‖charge (e q) ρ‖ ^ 2) (𝓝[≠] 0)
      (𝓝 (4 * Real.pi * ‖charge (e 0) ρ‖ ^ 2)) := by
    have h : Tendsto (fun q => charge (e q) ρ) (𝓝 0) (𝓝 (charge (e 0) ρ)) :=
      Filter.Tendsto.inner (𝕜 := ℂ) he tendsto_const_nhds
    exact ((h.mono_left nhdsWithin_le_nhds).norm.pow 2).const_mul _
  have hq : Tendsto (fun q : ℝ => q ^ 2) (𝓝[≠] 0) (𝓝[>] 0) := by
    refine tendsto_nhdsWithin_iff.2 ⟨?_, ?_⟩
    · have h : Tendsto (fun q : ℝ => q ^ 2) (𝓝 0) (𝓝 (0 ^ 2)) := (continuous_pow 2).tendsto 0
      rw [zero_pow two_ne_zero] at h
      exact h.mono_left nhdsWithin_le_nhds
    · filter_upwards [self_mem_nhdsWithin] with q hq
      exact pow_pos (abs_pos.2 hq) 2 |>.trans_eq (sq_abs q)
  have hpos : 0 < 4 * Real.pi * ‖charge (e 0) ρ‖ ^ 2 :=
    mul_pos (mul_pos four_pos Real.pi_pos) (pow_pos (norm_pos_iff.2 hρ) 2)
  refine (hn.pos_mul_atTop hpos (tendsto_inv_nhdsGT_zero.comp hq)).congr fun q => ?_
  simp only [coulombTerm, Function.comp_apply, div_eq_mul_inv]

/-- Let the plane waves be differentiable at `q = 0`. If the constant function `e 0` is neither
in `W` nor orthogonal to `W`, some neutral density has a Coulomb term with a finite limit as
`q → 0`, while the Coulomb term of its projection diverges. -/
theorem false_divergence (W : Submodule ℂ E) [W.HasOrthogonalProjection] {e : ℝ → E} {d : E}
    (he : HasDerivAt e d 0) (h1 : e 0 ∉ W) (h2 : e 0 ∉ Wᗮ) :
    ∃ p : E, charge (e 0) p = 0 ∧
      Tendsto (coulombTerm e p) (𝓝[≠] 0) (𝓝 (4 * Real.pi * ‖charge d p‖ ^ 2)) ∧
      Tendsto (coulombTerm e (W.starProjection p)) (𝓝[≠] 0) atTop := by
  have h := mt (neutrality_preserved_iff W (e 0)).1 (not_or.2 ⟨h1, h2⟩)
  push Not at h
  obtain ⟨p, hp, hPp⟩ := h
  exact ⟨p, hp, coulombTerm_neutral he p hp, coulombTerm_charged he.continuousAt _ hPp⟩

end

end MixedProductBasisNeutrality
```

```lean
#print axioms MixedProductBasisNeutrality.neutrality_preserved_iff
#print axioms MixedProductBasisNeutrality.spurious_charge_le
#print axioms MixedProductBasisNeutrality.spurious_charge_probe
#print axioms MixedProductBasisNeutrality.false_divergence
```

```
'MixedProductBasisNeutrality.neutrality_preserved_iff' depends on axioms: [propext, Classical.choice, Quot.sound]
'MixedProductBasisNeutrality.spurious_charge_le' depends on axioms: [propext, Classical.choice, Quot.sound]
'MixedProductBasisNeutrality.spurious_charge_probe' depends on axioms: [propext, Classical.choice, Quot.sound]
'MixedProductBasisNeutrality.false_divergence' depends on axioms: [propext, Classical.choice, Quot.sound]
```

### From the calculation to the proof

`charge_projected_constant` and `norm_sq_missed` are the two identities for $Pc$. `charge_probe` and `charge_projected_probe` insert them into the expanded inner products, and `ring` does the remaining algebra.

In `neutrality_preserved_iff`, the forward direction applies the hypothesis to the probe. `mul_eq_zero` splits the vanishing product, and `rcases` treats the two factors separately: the first gives $c\perp W$, the second $c\in W$. The backward direction has one line of argument for each alternative, as in the calculation above.

`spurious_charge_eq` is the identity $\|c\|^2\langle c,Pp\rangle=\langle s,p\rangle$. `norm_probe` applies it to the probe itself and takes a square root, and `spurious_charge_le` adds Cauchy–Schwarz in the form of `norm_inner_le_norm`. `spurious_charge_probe` evaluates both sides of the bound at the probe.

For the Coulomb limits, `coulombTerm_neutral` uses `hasDerivAt_iff_tendsto_slope`, which turns the derivative of $\langle e(q),\rho\rangle$ into the limit of its difference quotient. `coulombTerm_charged` needs only continuity of `e` at zero and multiplies a factor with a positive limit by a factor that tends to infinity. `false_divergence` uses the contrapositive of the forward direction of the equivalence to obtain a neutral density with a charged projection, then applies one limit theorem to each.

### A projector that stays in the full space

The Mathlib device that carries the algebra is `Submodule.starProjection`. Mathlib also has an orthogonal projection whose values have the type of elements of `W`; with that version, $c-Pc$ requires a conversion back to `E` first. `starProjection` is a continuous linear map from `E` to itself, so $c-Pc$ and $P(Pc)$ can be written directly, and `map_sub` and `map_smul` distribute it over the probe.

Two of its lemmas supply the properties a physicist expects of a projector. `Submodule.starProjection_eq_self_iff` says that $Pv=v$ exactly when $v\in W$, which also gives $P(Pc)=Pc$. `Submodule.inner_starProjection_left_eq_right` is the symmetry $\langle Pu,v\rangle=\langle u,Pv\rangle$, which moves $P$ from the density onto the constant function. That move shows why a condition on the single vector $c$ can decide the matter for all neutral densities.
